import Mathlib

/-!
# Gelation of a resin with two-ended A units and tetrafunctional B units

A units with two reactive ends bond to B units with four reactive groups. The Flory–Stockmayer premises hold: only A–B bonds form, groups react equally and independently, and finite molecules have no rings. A group's branch is everything reached by leaving its unit through that group.

In the first theorem all A ends are reactive, x is the product of the A and B conversions, and z is the probability that a B group's branch is finite, which obeys z = 1 − x + xz³.

In the second, each A end is independently reactive with probability w and otherwise inert; a and b are the conversions of the reactive A groups and the B groups. The probability that a reactive A group's branch is finite is a fixed point of F(z) = 1 − a + a(1 − b + b(1 − w + wz))³. The branching factor is dF/dz at z = 1.
-/

open Real

namespace GelationOfAResinWithTwo

/-- For positive x and z, the cubic xz³ − z + 1 − x of the equation for the finite-branch probability of a B group factorises as (z − 1)(xz² + xz + x − 1). -/
theorem finite_branch_cubic_factorization (x z : ℝ) (hx : 0 < x) (hz : 0 < z) :
    x * z ^ 3 - z + 1 - x = (z - 1) * (x * z ^ 2 + x * z + x - 1) := by
  ring

/-- For positive conversions a and b and a positive probability w that an end is reactive, the branching factor, the derivative of F with respect to z at z = 1, equals 3wab. -/
theorem branching_factor_with_inert_ends (a b w : ℝ) (ha : 0 < a) (hb : 0 < b) (hw : 0 < w) :
    deriv (fun z ↦ 1 - a + a * (1 - b + b * (1 - w + w * z)) ^ 3) 1 = 3 * w * a * b := by
  have hder : HasDerivAt (fun z ↦ 1 - a + a * (1 - b + b * (1 - w + w * z)) ^ 3) _ 1 :=
    (((((((hasDerivAt_id' _).const_mul w).const_add (1 - w)).const_mul b).const_add (1 - b)).fun_pow 3).const_mul a).const_add (1 - a)
  rw [hder.deriv]
  ring

end GelationOfAResinWithTwo
